import Mathlib

/-!
# Overlay from the slope of two-pad asymmetry signals

Two grating pads of pitch P share an overlay e and have built-in offsets +d and −d, with 0 < d < P/4, |e| < P/4 and e ≠ d. Their asymmetry signals, the intensity of diffraction order +1 minus that of order −1, are taken to be A(±) = K·sin(2π(e ± d)/P) + C. The amplitude K varies with wavelength, while C is the same for both pads and all wavelengths. Plotted with A(+) vertical and A(−) horizontal, one point per wavelength, the signals lie on a straight line.

z is the slope of this line, and T = tan(2πd/P). The overlay phase 2πe/P is then arctan(T·(z + 1)/(z − 1)), and zero overlay corresponds to z = −1.
-/

open Real

namespace OverlayFromTheSlopeOfTwo

/-- For a positive slope z other than 1, replacing z by 1/z, as happens when the two signal axes are exchanged, reverses the sign of the ratio (z + 1)/(z − 1). -/
theorem slope_ratio_changes_sign_on_axis_exchange (z : ℝ) (hz : 0 < z) (hne : 1 / z - 1 ≠ 0) (hne1 : z - 1 ≠ 0) :
    (1 / z + 1) / (1 / z - 1) = (-(z + 1)) / (z - 1) := by
  grind

/-- For a positive slope z other than 1, the derivative of the overlay phase 2πe/P with respect to the slope is −2T/((z − 1)² + T²(z + 1)²). -/
theorem deriv_overlay_phase_wrt_slope (z T : ℝ) (hz : 0 < z) (hT : 0 < T) (hne : z - 1 ≠ 0)
    (hne1 : (z - 1) ^ 2 + T ^ 2 * (z + 1) ^ 2 ≠ 0) :
    deriv (fun z ↦ arctan (T * (z + 1) / (z - 1))) z = (-2) * T / ((z - 1) ^ 2 + T ^ 2 * (z + 1) ^ 2) := by
  have hder : HasDerivAt (fun z ↦ arctan (T * (z + 1) / (z - 1))) _ z :=
    ((((hasDerivAt_id' _).add_const 1).const_mul T).fun_div ((hasDerivAt_id' _).sub_const 1) hne).arctan
  rw [hder.deriv]
  field_simp
  ring

/-- At zero overlay, where the slope is −1, the derivative of the overlay phase 2πe/P with respect to the slope is −T/2. -/
theorem deriv_overlay_phase_at_zero_overlay (T : ℝ) (hT : 0 < T) :
    deriv (fun z ↦ arctan (T * (z + 1) / (z - 1))) (-1) = (-T) / 2 := by
  have hder : HasDerivAt (fun z ↦ arctan (T * (z + 1) / (z - 1))) _ (-1) :=
    ((((hasDerivAt_id' _).add_const 1).const_mul T).fun_div ((hasDerivAt_id' _).sub_const 1) (by positivity)).arctan
  rw [hder.deriv]
  ring

end OverlayFromTheSlopeOfTwo
